import Mathlib

/-!
# Diffusing and merging voids in a metal: collision flux and growth exponent

Spherical voids in a metal film perform independent Brownian motions and merge on contact, with their total volume conserved. Around a chosen void, the steady concentration of other voids is c0 · (1 − rho/r). Here r is the distance between centres, rho is the sum of the two radii, at which the voids touch, and c0 is the concentration far away. The coefficient dd is the sum of the two voids' diffusion coefficients.

For the growth law, the diffusion coefficient of a void of radius R is taken proportional to R^(−p). The collision kernel is then homogeneous in the void volumes with degree λ = (1 − p)/3. If the distribution of volumes relative to their mean stays fixed, the radius of a void of mean volume grows at late times t as t^(1/(3(1 − λ))).
-/

open Real

namespace DiffusingAndMergingVoidsInA

/-- For the concentration profile c0 · (1 − rho/r), the total inward diffusive flux through a sphere of radius r is 4π · dd · rho · c0, whatever the value of r. -/
theorem steady_inward_flux_independent_of_radius (r dd c0 rho : ℝ) (hr : 0 < r) (hdd : 0 < dd) (hc0 : 0 < c0) (hrho : 0 < rho) :
    4 * π * r ^ 2 * dd * deriv (fun r ↦ c0 * (1 - rho / r)) r = 4 * π * dd * rho * c0 := by
  have hder : HasDerivAt (fun r ↦ c0 * (1 - rho / r)) _ r :=
    (((hasDerivAt_const _ rho).fun_div (hasDerivAt_id' _) (by positivity)).const_sub 1).const_mul c0
  rw [hder.deriv]
  field_simp
  ring

/-- With the kernel degree λ = (1 − p)/3, the growth exponent 1/(3(1 − λ)) of the radius equals 1/(p + 2). -/
theorem growth_exponent_eq_one_div_p_add_two (p : ℝ) (hp : 0 < p) (hne : 3 * (1 - (1 - p) / 3) ≠ 0) :
    1 / (3 * (1 - (1 - p) / 3)) = 1 / (p + 2) := by
  ring

end DiffusingAndMergingVoidsInA
